import Mathlib

/-!
# Two-electron Laughlin edge states: power sums and Slater determinants

Two spin-polarised electrons occupy the lowest Landau level on a cylinder. With Gaussian factors dropped, the orbital of momentum m ≥ 0 is zᵐ. Zero-energy states of the pseudopotential V₁ have the form (z₁ − z₂)³S, where S is a symmetric polynomial whose degree is the excess momentum over the ν = 1/3 Laughlin state. S is built from the power sums Pₖ = z₁ᵏ + z₂ᵏ.

In the theorems, x and y stand for z₁ and z₂, restricted to positive real values; they are not the cylinder's coordinates. Thus P₁ = x + y and P₂ = x² + y². Excess momentum 4 means total momentum 7, with four unnormalised Slater determinants: d70 = x⁷ − y⁷, d61 = x⁶y − xy⁶, d52 = x⁵y² − x²y⁵ and d43 = x⁴y³ − x³y⁴.
-/

open Real

namespace TwoElectronLaughlinEdgeStatesPower

/-- For two electrons, the third power sum is a polynomial in the first two: P₃ = (3P₁P₂ − P₁³)/2. -/
theorem third_power_sum_from_first_two (x y : ℝ) (hx : 0 < x) (hy : 0 < y) :
    x ^ 3 + y ^ 3 = (3 * (x + y) * (x ^ 2 + y ^ 2) - (x + y) ^ 3) / 2 := by
  ring

/-- The two-electron Laughlin factor (x − y)³ times P₁⁴ expands in the Slater determinants d70, d61, d52, d43 with coefficients 1, 1, −3, −3. -/
theorem slater_expansion_of_p1_fourth_state (x y d43 d52 d61 d70 : ℝ) (hx : 0 < x) (hy : 0 < y)
    (ed43 : d43 = x ^ 4 * y ^ 3 - x ^ 3 * y ^ 4) (ed52 : d52 = x ^ 5 * y ^ 2 - x ^ 2 * y ^ 5)
    (ed61 : d61 = x ^ 6 * y - x * y ^ 6) (ed70 : d70 = x ^ 7 - y ^ 7) :
    (x - y) ^ 3 * (x + y) ^ 4 = d70 + d61 - 3 * d52 - 3 * d43 := by
  subst ed70 ed61 ed52 ed43
  ring

/-- The two-electron Laughlin factor (x − y)³ times P₁²P₂ expands in the Slater determinants d70, d61, d52, d43 with coefficients 1, −1, −1, 1. -/
theorem slater_expansion_of_p1_squared_p2_state (x y d43 d52 d61 d70 : ℝ) (hx : 0 < x) (hy : 0 < y)
    (ed43 : d43 = x ^ 4 * y ^ 3 - x ^ 3 * y ^ 4) (ed52 : d52 = x ^ 5 * y ^ 2 - x ^ 2 * y ^ 5)
    (ed61 : d61 = x ^ 6 * y - x * y ^ 6) (ed70 : d70 = x ^ 7 - y ^ 7) :
    (x - y) ^ 3 * (x + y) ^ 2 * (x ^ 2 + y ^ 2) = d70 - d61 - d52 + d43 := by
  subst ed70 ed61 ed52 ed43
  ring

/-- The two-electron Laughlin factor (x − y)³ times P₂² expands in the Slater determinants d70, d61, d52, d43 with coefficients 1, −3, 5, −7. -/
theorem slater_expansion_of_p2_squared_state (x y d43 d52 d61 d70 : ℝ) (hx : 0 < x) (hy : 0 < y)
    (ed43 : d43 = x ^ 4 * y ^ 3 - x ^ 3 * y ^ 4) (ed52 : d52 = x ^ 5 * y ^ 2 - x ^ 2 * y ^ 5)
    (ed61 : d61 = x ^ 6 * y - x * y ^ 6) (ed70 : d70 = x ^ 7 - y ^ 7) :
    (x - y) ^ 3 * (x ^ 2 + y ^ 2) ^ 2 = d70 - 3 * d61 + 5 * d52 - 7 * d43 := by
  subst ed70 ed61 ed52 ed43
  ring

end TwoElectronLaughlinEdgeStatesPower
